import Mathlib

/-!
# Secondary-electron yield from electronic stopping: a hopping model

An ion travels straight through a homogeneous, semi-infinite target cut into equal layers. At constant electronic stopping it creates ν electrons per layer on average. These hop independently to each neighbouring layer at rate ws, are lost at rate Γ, and escape from layer 1 at rate ks. The probability of reaching the next layer towards the surface before loss is ls. Conditioning on the first event gives Γ = ws(1 − ls)²/ls, which is substituted throughout. Absorbing all deeper layers into layer 2 leaves two sites, with sources ν and ν/(1 − ls), escape probabilities p₁ and ls·p₁, and effective loss rate Γ* at site 2.

In the last theorem the ion instead slows down, with stopping proportional to speed and no nuclear loss: s is the path length, Es the entry energy, and Ss the electronic energy loss per unit path at entry.
-/

open Real

namespace SecondaryElectronYieldFromElectronicStopping

/-- With the loss rate Γ = ws(1 − ls)²/ls, the probability ls satisfies the first-event equation (ws + ws·ls²)/(2ws + Γ) = ls. -/
theorem loss_rate_satisfies_first_event_equation (ws ls : ℝ) (hws : 0 < ws) (hls : 0 < ls) (hne : 2 * ws + ws * (1 - ls) ^ 2 / ls ≠ 0) :
    (ws + ws * ls ^ 2) / (2 * ws + ws * (1 - ls) ^ 2 / ls) = ls := by
  field_simp
  ring

/-- The loss rate Γ = ws(1 − ls)²/ls plus the rate ws(1 − ls) of inward hops that never return equals ws(1 − ls)/ls, the effective loss rate Γ* of site 2. -/
theorem effective_loss_rate_of_second_site (ws ls : ℝ) (hws : 0 < ws) (hls : 0 < ls) :
    ws * (1 - ls) ^ 2 / ls + ws * (1 - ls) = ws * (1 - ls) / ls := by
  field_simp
  ring

/-- With p₁ = ks/(ks + Γ*) and Γ* = ws(1 − ls)/ls, the two-site yield divided by ν, p₁(1 + ls/(1 − ls)), equals ks/(Γ + ks(1 − ls)), where Γ = ws(1 − ls)²/ls. -/
theorem two_site_yield_closed_form (ws ks ls : ℝ) (hws : 0 < ws) (hks : 0 < ks) (hls : 0 < ls)
    (hne : ks + ws * (1 - ls) / ls ≠ 0) (hne1 : 1 - ls ≠ 0)
    (hne2 : ws * (1 - ls) ^ 2 / ls + ks * (1 - ls) ≠ 0) :
    ks / (ks + ws * (1 - ls) / ls) * (1 + ls / (1 - ls)) = ks / (ws * (1 - ls) ^ 2 / ls + ks * (1 - ls)) := by
  field_simp
  ring

/-- The ion energy profile Es(1 − s·Ss/(2Es))² has derivative −Ss(1 − s·Ss/(2Es)) with respect to the path length s, so its energy loss per unit path falls linearly with s. -/
theorem quadratic_energy_profile_gives_linear_stopping (s Ss Es : ℝ) (hs : 0 < s) (hSs : 0 < Ss) (hEs : 0 < Es) :
    deriv (fun s ↦ Es * (1 - s * Ss / (2 * Es)) ^ 2) s = (-Ss) * (1 - s * Ss / (2 * Es)) := by
  have hder : HasDerivAt (fun s ↦ Es * (1 - s * Ss / (2 * Es)) ^ 2) _ s :=
    (((((hasDerivAt_id' _).mul_const Ss).div_const (2 * Es)).const_sub 1).fun_pow 2).const_mul Es
  rw [hder.deriv]
  grind

end SecondaryElectronYieldFromElectronicStopping
